import Mathlib

/-!
# Period-two cyclic shape invariance: superpotentials, potentials and level formulas

A particle of mass m moves on a line with coordinate y; x = √(2m)·y/ħ is the scaled coordinate, and primes and deriv mean d/dx. Superpotentials Wⱼ (j = 0, 1) define Aⱼ = d/dx + Wⱼ and Hamiltonians Hⱼ = Aⱼ†Aⱼ = −d²/dx² + Wⱼ² − Wⱼ′. The premise is that the partner chain closes after two steps, A₀A₀† = H₁ + wa and A₁A₁† = H₀ + wb, with positive constant energies wa and wb.

Here Om = wa + wb, gg = (wa − wb)/(2·Om) and nu = wa/Om. W0 = Om·x/4 + gg/x and W1 = Om·x/4 − gg/x are the superpotentials at x > 0, written out inside deriv. V0 and V1 are the potentials of H₀ and H₁; their parabolic part has oscillator quantum ħω = Om/2. The variable k, real in the theorems, numbers H₀'s levels of one parity.
-/

open Real

namespace PeriodTwoCyclicShapeInvarianceSuperpotentials

/-- For x > 0 the superpotentials satisfy the Riccati equation of the first closure condition, W0² + W0′ = W1² − W1′ + wa. -/
theorem superpotentials_satisfy_first_closure_equation (x wa wb Om gg W0 W1 : ℝ) (hx : 0 < x) (hwa : 0 < wa) (hwb : 0 < wb) (eOm : Om = wa + wb)
    (egg : gg = (wa - wb) / (2 * Om)) (eW0 : W0 = Om * x / 4 + gg / x)
    (eW1 : W1 = Om * x / 4 - gg / x) :
    W0 ^ 2 + deriv (fun x ↦ (wa + wb) * x / 4 + (wa - wb) / (2 * (wa + wb)) / x) x = W1 ^ 2 - deriv (fun x ↦ (wa + wb) * x / 4 - (wa - wb) / (2 * (wa + wb)) / x) x + wa := by
  subst eW1 eW0 egg eOm
  have hder1 : HasDerivAt (fun x ↦ (wa + wb) * x / 4 + (wa - wb) / (2 * (wa + wb)) / x) _ x :=
    (((hasDerivAt_id' _).const_mul (wa + wb)).div_const 4).fun_add ((hasDerivAt_const _ ((wa - wb) / (2 * (wa + wb)))).fun_div (hasDerivAt_id' _) (by positivity))
  have hder2 : HasDerivAt (fun x ↦ (wa + wb) * x / 4 - (wa - wb) / (2 * (wa + wb)) / x) _ x :=
    (((hasDerivAt_id' _).const_mul (wa + wb)).div_const 4).fun_sub ((hasDerivAt_const _ ((wa - wb) / (2 * (wa + wb)))).fun_div (hasDerivAt_id' _) (by positivity))
  rw [hder1.deriv, hder2.deriv]
  field_simp
  ring

/-- For x > 0 the superpotentials satisfy the Riccati equation of the second closure condition, W1² + W1′ = W0² − W0′ + wb. -/
theorem superpotentials_satisfy_second_closure_equation (x wa wb Om gg W0 W1 : ℝ) (hx : 0 < x) (hwa : 0 < wa) (hwb : 0 < wb) (eOm : Om = wa + wb)
    (egg : gg = (wa - wb) / (2 * Om)) (eW0 : W0 = Om * x / 4 + gg / x)
    (eW1 : W1 = Om * x / 4 - gg / x) :
    W1 ^ 2 + deriv (fun x ↦ (wa + wb) * x / 4 - (wa - wb) / (2 * (wa + wb)) / x) x = W0 ^ 2 - deriv (fun x ↦ (wa + wb) * x / 4 + (wa - wb) / (2 * (wa + wb)) / x) x + wb := by
  subst eW1 eW0 egg eOm
  have hder1 : HasDerivAt (fun x ↦ (wa + wb) * x / 4 - (wa - wb) / (2 * (wa + wb)) / x) _ x :=
    (((hasDerivAt_id' _).const_mul (wa + wb)).div_const 4).fun_sub ((hasDerivAt_const _ ((wa - wb) / (2 * (wa + wb)))).fun_div (hasDerivAt_id' _) (by positivity))
  have hder2 : HasDerivAt (fun x ↦ (wa + wb) * x / 4 + (wa - wb) / (2 * (wa + wb)) / x) _ x :=
    (((hasDerivAt_id' _).const_mul (wa + wb)).div_const 4).fun_add ((hasDerivAt_const _ ((wa - wb) / (2 * (wa + wb)))).fun_div (hasDerivAt_id' _) (by positivity))
  rw [hder1.deriv, hder2.deriv]
  field_simp
  ring

/-- For x > 0 the difference W0 − W1 of the superpotentials equals (wa − wb)/(Om·x). -/
theorem superpotential_difference (x wa wb Om gg W0 W1 : ℝ) (hx : 0 < x) (hwa : 0 < wa) (hwb : 0 < wb) (eOm : Om = wa + wb)
    (egg : gg = (wa - wb) / (2 * Om)) (eW0 : W0 = Om * x / 4 + gg / x)
    (eW1 : W1 = Om * x / 4 - gg / x) :
    W0 - W1 = (wa - wb) / (Om * x) := by
  subst eW1 eW0 egg eOm
  field_simp
  ring

/-- For x > 0 the potential W0² − W0′ of H₀ is the sum of the parabola Om²·x²/16, the inverse-square term gg·(gg + 1)/x² and the constant −wb/2. -/
theorem potential_zero_is_oscillator_plus_inverse_square (x wa wb Om gg V0 W0 : ℝ) (hx : 0 < x) (hwa : 0 < wa) (hwb : 0 < wb) (eOm : Om = wa + wb)
    (egg : gg = (wa - wb) / (2 * Om))
    (eV0 : V0 = Om ^ 2 * x ^ 2 / 16 + gg * (gg + 1) / x ^ 2 - wb / 2)
    (eW0 : W0 = Om * x / 4 + gg / x) :
    W0 ^ 2 - deriv (fun x ↦ (wa + wb) * x / 4 + (wa - wb) / (2 * (wa + wb)) / x) x = V0 := by
  subst eW0 eV0 egg eOm
  have hder : HasDerivAt (fun x ↦ (wa + wb) * x / 4 + (wa - wb) / (2 * (wa + wb)) / x) _ x :=
    (((hasDerivAt_id' _).const_mul (wa + wb)).div_const 4).fun_add ((hasDerivAt_const _ ((wa - wb) / (2 * (wa + wb)))).fun_div (hasDerivAt_id' _) (by positivity))
  rw [hder.deriv]
  field_simp
  ring

/-- For x > 0 the potential W1² − W1′ of H₁ is the sum of the parabola Om²·x²/16, the inverse-square term gg·(gg − 1)/x² and the constant −wa/2. -/
theorem potential_one_is_oscillator_plus_inverse_square (x wa wb Om gg V1 W1 : ℝ) (hx : 0 < x) (hwa : 0 < wa) (hwb : 0 < wb) (eOm : Om = wa + wb)
    (egg : gg = (wa - wb) / (2 * Om))
    (eV1 : V1 = Om ^ 2 * x ^ 2 / 16 + gg * (gg - 1) / x ^ 2 - wa / 2)
    (eW1 : W1 = Om * x / 4 - gg / x) :
    W1 ^ 2 - deriv (fun x ↦ (wa + wb) * x / 4 - (wa - wb) / (2 * (wa + wb)) / x) x = V1 := by
  subst eW1 eV1 egg eOm
  have hder : HasDerivAt (fun x ↦ (wa + wb) * x / 4 - (wa - wb) / (2 * (wa + wb)) / x) _ x :=
    (((hasDerivAt_id' _).const_mul (wa + wb)).div_const 4).fun_sub ((hasDerivAt_const _ ((wa - wb) / (2 * (wa + wb)))).fun_div (hasDerivAt_id' _) (by positivity))
  rw [hder.deriv]
  field_simp
  ring

/-- The coefficient gg of 1/x in W0, increased by 1/2, equals the ratio nu = wa/Om. -/
theorem coefficient_plus_half_eq_remainder_ratio (wa wb Om gg nu : ℝ) (hwa : 0 < wa) (hwb : 0 < wb) (eOm : Om = wa + wb)
    (egg : gg = (wa - wb) / (2 * Om)) (enu : nu = wa / Om) :
    gg + 1 / 2 = nu := by
  subst enu egg eOm
  field_simp
  ring

/-- With ħω = Om/2 and n = 2k, the oscillator expression ħω·(n + 1/2 − gg) equals the even-level expression k·Om plus the energy shift wb/2. -/
theorem even_level_expressions_agree (wa wb k Om gg : ℝ) (hwa : 0 < wa) (hwb : 0 < wb) (eOm : Om = wa + wb)
    (egg : gg = (wa - wb) / (2 * Om)) :
    Om / 2 * (2 * k + 1 / 2 - gg) = k * Om + wb / 2 := by
  subst egg eOm
  field_simp
  ring

/-- With ħω = Om/2 and n = 2k + 1, the oscillator expression ħω·(n + 1/2 + gg) equals the odd-level expression k·Om + wa plus the energy shift wb/2. -/
theorem odd_level_expressions_agree (wa wb k Om gg : ℝ) (hwa : 0 < wa) (hwb : 0 < wb) (eOm : Om = wa + wb)
    (egg : gg = (wa - wb) / (2 * Om)) :
    Om / 2 * (2 * k + 3 / 2 + gg) = k * Om + wa + wb / 2 := by
  subst egg eOm
  field_simp
  ring

end PeriodTwoCyclicShapeInvarianceSuperpotentials
